import Mathlib

/-!
# The two-level d-band formula for CO on Ni(111)

CO sits upright on a Ni(111) atom whose d level, of filling g, lies d2 above the filled 5σ orbital and d1 below the empty 2π orbitals. Levels keep their occupations on coupling; the d contribution to chemisorption is the change in summed occupied one-electron energies. In a two-orbital block, d is the gap, s the overlap and v the coupling (the off-diagonal Hamiltonian element, with energies measured from the levels' midpoint). The premise is s = −b·v with one constant b; y = v². The π and σ coupling magnitudes are p and q. Eform is the two-level formula: the d contribution to second order in coupling and first order in overlap. x is an upward shift of the d level. In the logarithm, z is the width of a flat d band and d the gap from its centre to 2π.
-/

open Real

namespace TheTwoLevelDBandFormula

/-- For positive gap and overlap, the secular polynomial of a two-orbital block, evaluated at the lower uncoupled level −d/2, equals −(v + s·d/2)². -/
theorem secular_polynomial_at_lower_uncoupled_level (v d s : ℝ) (hd : 0 < d) (hs : 0 < s) :
    (1 - s ^ 2) * ((-d) / 2) ^ 2 + 2 * s * v * ((-d) / 2) - v ^ 2 - d ^ 2 / 4 = -(v + s * d / 2) ^ 2 := by
  ring

/-- The orthogonalisation energy per electron, b·y/(1 − b²·y), has derivative b with respect to the squared coupling y at y = 0. -/
theorem orthogonalisation_energy_slope_in_squared_coupling (b : ℝ) (hb : 0 < b) (hne : 1 - b ^ 2 * 0 ≠ 0) :
    deriv (fun y ↦ b * y / (1 - b ^ 2 * y)) 0 = b := by
  have hder : HasDerivAt (fun y ↦ b * y / (1 - b ^ 2 * y)) _ 0 :=
    ((hasDerivAt_id' _).const_mul b).fun_div (((hasDerivAt_id' _).const_mul (b ^ 2)).const_sub 1) (by positivity)
  rw [hder.deriv]
  ring

/-- At fixed filling and couplings, the sum of the back-donation and donation terms of the two-level formula has derivative −4g·p²/d1² + 2(1 − g)·q²/d2² with respect to the upward shift x of the d level at x = 0. -/
theorem back_donation_plus_donation_slope_in_d_level (p q d1 d2 g : ℝ) (hp : 0 < p) (hq : 0 < q) (hd1 : 0 < d1) (hd2 : 0 < d2) (hg : 0 < g)
    (hne : d1 - 0 ≠ 0) (hne1 : d2 + 0 ≠ 0) :
    deriv (fun x ↦ (-4) * g * p ^ 2 / (d1 - x) - 2 * (1 - g) * q ^ 2 / (d2 + x)) 0 = (-4) * g * p ^ 2 / d1 ^ 2 + 2 * (1 - g) * q ^ 2 / d2 ^ 2 := by
  have hder : HasDerivAt (fun x ↦ (-4) * g * p ^ 2 / (d1 - x) - 2 * (1 - g) * q ^ 2 / (d2 + x)) _ 0 :=
    ((hasDerivAt_const _ ((-4) * g * p ^ 2)).fun_div ((hasDerivAt_id' _).const_sub d1) (by positivity)).fun_sub ((hasDerivAt_const _ (2 * (1 - g) * q ^ 2)).fun_div ((hasDerivAt_id' _).const_add d2) (by positivity))
  rw [hder.deriv]
  ring

/-- The d-band energy to second order in coupling and first order in overlap, with its weighted sums of inverse gaps over occupied and empty states replaced by their narrow-band values g/d1 and (1 − g)/d2, equals the two-level formula Eform. -/
theorem narrow_band_expression_eq_two_level_formula (b p q d1 d2 g Eform : ℝ) (hb : 0 < b) (hp : 0 < p) (hq : 0 < q) (hd1 : 0 < d1)
    (hd2 : 0 < d2) (hg : 0 < g)
    (eEform : Eform = (-4) * g * p ^ 2 / d1 - 2 * (1 - g) * q ^ 2 / d2 + 4 * g * b * p ^ 2 + 2 * (1 + g) * b * q ^ 2) :
    (-4) * p ^ 2 * (1 + b * d1) * g / d1 + 8 * g * b * p ^ 2 - 2 * q ^ 2 * (1 - b * d2) * (1 - g) / d2 + 4 * g * b * q ^ 2 = Eform := by
  subst eEform
  field_simp
  ring

/-- The logarithm ln[(d + z/2)/(d + z/2 − g·z)], which is z times the weighted sum of inverse gaps to 2π over the occupied states of a flat band, has derivative g/d with respect to the width z at z = 0. -/
theorem flat_band_logarithm_slope_at_zero_width (d g : ℝ) (hd : 0 < d) (hg : 0 < g) (hne : d + 0 / 2 - g * 0 ≠ 0) :
    deriv (fun z ↦ log ((d + z / 2) / (d + z / 2 - g * z))) 0 = g / d := by
  have hder : HasDerivAt (fun z ↦ log ((d + z / 2) / (d + z / 2 - g * z))) _ 0 :=
    ((((hasDerivAt_id' _).div_const 2).const_add d).fun_div ((((hasDerivAt_id' _).div_const 2).const_add d).fun_sub ((hasDerivAt_id' _).const_mul g)) (by positivity)).log (by positivity)
  rw [hder.deriv]
  field_simp
  ring

end TheTwoLevelDBandFormula
